import Mathlib

/-!
# Adsorption under a growing depletion barrier: steps toward the uptake law

Adsorbed molecules, at fixed density, become anions by capturing electrons from an n-type semiconductor with permittivity ep and uniform, fully ionised donor density nd. The electrons are nondegenerate and in equilibrium with the bulk. Ns is the areal anion density, q the elementary charge, th the thermal energy kT. The reduced uptake is x = Ns/N_c, where N_c² = 2·ep·nd·th/q².

In the depletion approximation, dx/dτ = exp(−x²), with τ = r₀t/N_c, time t and initial rate r₀. If anions return electrons with rate constant k_e, x/kk is subtracted, where kk = r₀/(k_e·N_c).

With mobile electrons kept in Poisson's equation, the band bending y, in units of th, obeys y′²/2 = (q²·nd/(ep·th))·(y − 1 + exp(−y)), the prime denoting the depth derivative. Gauss's law gives y′ = −q²·Ns/(ep·th) at the surface.
-/

open Real

namespace AdsorptionUnderAGrowingDepletionBarrier

/-- For positive reduced uptake x, the derivative of exp(x²)/(2x) with respect to x is exp(x²)·(1 − 1/(2x²)). -/
theorem deriv_exp_sq_div_two_mul (x : ℝ) (hx : 0 < x) :
    deriv (fun x ↦ exp (x ^ 2) / (2 * x)) x = exp (x ^ 2) * (1 - 1 / (2 * x ^ 2)) := by
  have hder : HasDerivAt (fun x ↦ exp (x ^ 2) / (2 * x)) _ x :=
    ((hasDerivAt_id' _).fun_pow 2).exp.fun_div ((hasDerivAt_id' _).const_mul 2) (by positivity)
  rw [hder.deriv]
  field_simp
  ring

/-- Half the square of the surface slope of the band bending, as given by Gauss's law, divided by the coefficient q²·nd/(ep·th), equals Ns²/N_c², the square of the reduced uptake. -/
theorem scaled_half_surface_slope_sq_eq_reduced_uptake_sq (nd ep q th Ns : ℝ) (hnd : 0 < nd) (hep : 0 < ep) (hq : 0 < q) (hth : 0 < th)
    (hNs : 0 < Ns) :
    (q ^ 2 * Ns / (ep * th)) ^ 2 / 2 / (q ^ 2 * nd / (ep * th)) = Ns ^ 2 / (2 * ep * nd * th / q ^ 2) := by
  field_simp

/-- For positive x and kk, the net reduced rate exp(−x²) − x/kk equals the forward rate exp(−x²) times 1 − ρ, where ρ = x·exp(x²)/kk is the ratio of the reverse to the forward rate. -/
theorem net_rate_eq_forward_rate_mul_one_sub_rate_ratio (x kk : ℝ) (hx : 0 < x) (hkk : 0 < kk) :
    exp (-x ^ 2) - x / kk = exp (-x ^ 2) * (1 - x * exp (x ^ 2) / kk) := by
  simp only [Real.exp_add, Real.exp_sub, Real.exp_neg]
  field_simp

end AdsorptionUnderAGrowingDepletionBarrier
